import Mathlib

/-!
# Aitken's transform in three-point exponential extrapolation of energies

x1, x2, x3 are energies of one molecule, computed with one method in basis sets of three consecutive cardinal numbers X. The theorems assume them positive, which for total energies means shifting the energy zero. rr = (x3 − x2)/(x2 − x1) is the ratio of successive increments. For 0 < rr < 1, an exponential E∞ + B·exp(−cX) with c > 0 passes through the three energies, and its limit E∞ is the Aitken transform Ait = x3 − (x3 − x2)²/(x3 − 2·x2 + x1). The theorems take this expression as given. The variable z is the expansion variable of the increment series x1 + (x2 − x1)z + (x3 − x2)z², whose [1/1] Padé approximant is P(z) = (x1 + (x2 − x1 − rr·x1)z)/(1 − rr·z). Denominators are assumed nonzero.
-/

open Real

namespace AitkenSTransformInThreePoint

/-- The Aitken transform equals the first energy minus the square of the first increment divided by the second difference x3 − 2·x2 + x1. -/
theorem aitken_transform_from_first_energy (x1 x2 x3 Ait : ℝ) (hx1 : 0 < x1) (hx2 : 0 < x2) (hx3 : 0 < x3)
    (hne : x3 - 2 * x2 + x1 ≠ 0) (eAit : Ait = x3 - (x3 - x2) ^ 2 / (x3 - 2 * x2 + x1)) :
    Ait = x1 - (x2 - x1) ^ 2 / (x3 - 2 * x2 + x1) := by
  subst eAit
  grind

/-- The Aitken transform equals x1·x3 − x2² divided by the second difference of the three energies. -/
theorem aitken_transform_as_single_quotient (x1 x2 x3 Ait : ℝ) (hx1 : 0 < x1) (hx2 : 0 < x2) (hx3 : 0 < x3)
    (hne : x3 - 2 * x2 + x1 ≠ 0) (eAit : Ait = x3 - (x3 - x2) ^ 2 / (x3 - 2 * x2 + x1)) :
    Ait = (x1 * x3 - x2 ^ 2) / (x3 - 2 * x2 + x1) := by
  subst eAit
  grind

/-- At z = 0 the Padé approximant equals the first energy x1, the constant term of the increment series. -/
theorem pade_at_zero_eq_first_energy (x1 x2 x3 : ℝ) (hx1 : 0 < x1) (hx2 : 0 < x2) (hx3 : 0 < x3)
    (hne : 1 - (x3 - x2) / (x2 - x1) * 0 ≠ 0) (hne1 : x2 - x1 ≠ 0) :
    (x1 + (x2 - x1 - (x3 - x2) / (x2 - x1) * x1) * 0) / (1 - (x3 - x2) / (x2 - x1) * 0) = x1 := by
  ring

/-- The derivative of the Padé approximant with respect to z at z = 0 equals the first increment x2 − x1, the linear coefficient of the increment series. -/
theorem pade_slope_at_zero_eq_first_increment (x1 x2 x3 : ℝ) (hx1 : 0 < x1) (hx2 : 0 < x2) (hx3 : 0 < x3)
    (hne : 1 - (x3 - x2) / (x2 - x1) * 0 ≠ 0) (hne1 : x2 - x1 ≠ 0) :
    deriv (fun z ↦ (x1 + (x2 - x1 - (x3 - x2) / (x2 - x1) * x1) * z) / (1 - (x3 - x2) / (x2 - x1) * z)) 0 = x2 - x1 := by
  have hder : HasDerivAt (fun z ↦ (x1 + (x2 - x1 - (x3 - x2) / (x2 - x1) * x1) * z) / (1 - (x3 - x2) / (x2 - x1) * z)) _ 0 :=
    (((hasDerivAt_id' _).const_mul (x2 - x1 - (x3 - x2) / (x2 - x1) * x1)).const_add x1).fun_div (((hasDerivAt_id' _).const_mul ((x3 - x2) / (x2 - x1))).const_sub 1) (by positivity)
  rw [hder.deriv]
  ring

/-- At z = 1 the Padé approximant equals the Aitken transform of the three energies. -/
theorem pade_at_one_eq_aitken_transform (x1 x2 x3 Ait : ℝ) (hx1 : 0 < x1) (hx2 : 0 < x2) (hx3 : 0 < x3)
    (hne : x3 - 2 * x2 + x1 ≠ 0) (hne1 : 1 - (x3 - x2) / (x2 - x1) * 1 ≠ 0)
    (hne2 : x2 - x1 ≠ 0) (eAit : Ait = x3 - (x3 - x2) ^ 2 / (x3 - 2 * x2 + x1)) :
    (x1 + (x2 - x1 - (x3 - x2) / (x2 - x1) * x1) * 1) / (1 - (x3 - x2) / (x2 - x1) * 1) = Ait := by
  subst eAit
  grind

/-- The derivative of the Aitken transform with respect to the first energy x1, at fixed x2 and x3, is rr²/(1 − rr)². -/
theorem aitken_derivative_wrt_first_energy (x1 x2 x3 rr : ℝ) (hx1 : 0 < x1) (hx2 : 0 < x2) (hx3 : 0 < x3) (hne : x2 - x1 ≠ 0)
    (hne1 : x3 - 2 * x2 + x1 ≠ 0) (hne2 : (1 - rr) ^ 2 ≠ 0)
    (err : rr = (x3 - x2) / (x2 - x1)) :
    deriv (fun x1 ↦ x3 - (x3 - x2) ^ 2 / (x3 - 2 * x2 + x1)) x1 = rr ^ 2 / (1 - rr) ^ 2 := by
  subst err
  have hder : HasDerivAt (fun x1 ↦ x3 - (x3 - x2) ^ 2 / (x3 - 2 * x2 + x1)) _ x1 :=
    ((hasDerivAt_const _ ((x3 - x2) ^ 2)).fun_div ((hasDerivAt_id' _).const_add (x3 - 2 * x2)) hne1).const_sub x3
  rw [hder.deriv]
  grind

/-- The derivative of the Aitken transform with respect to the second energy x2, at fixed x1 and x3, is −2·rr/(1 − rr)². -/
theorem aitken_derivative_wrt_second_energy (x1 x2 x3 rr : ℝ) (hx1 : 0 < x1) (hx2 : 0 < x2) (hx3 : 0 < x3) (hne : x2 - x1 ≠ 0)
    (hne1 : x3 - 2 * x2 + x1 ≠ 0) (hne2 : (1 - rr) ^ 2 ≠ 0)
    (err : rr = (x3 - x2) / (x2 - x1)) :
    deriv (fun x2 ↦ x3 - (x3 - x2) ^ 2 / (x3 - 2 * x2 + x1)) x2 = (-2) * rr / (1 - rr) ^ 2 := by
  subst err
  have hder : HasDerivAt (fun x2 ↦ x3 - (x3 - x2) ^ 2 / (x3 - 2 * x2 + x1)) _ x2 :=
    ((((hasDerivAt_id' _).const_sub x3).fun_pow 2).fun_div ((((hasDerivAt_id' _).const_mul 2).const_sub x3).add_const x1) hne1).const_sub x3
  rw [hder.deriv]
  field_simp
  ring

/-- The derivative of the Aitken transform with respect to the third energy x3, at fixed x1 and x2, is 1/(1 − rr)². -/
theorem aitken_derivative_wrt_third_energy (x1 x2 x3 rr : ℝ) (hx1 : 0 < x1) (hx2 : 0 < x2) (hx3 : 0 < x3) (hne : x2 - x1 ≠ 0)
    (hne1 : x3 - 2 * x2 + x1 ≠ 0) (hne2 : (1 - rr) ^ 2 ≠ 0)
    (err : rr = (x3 - x2) / (x2 - x1)) :
    deriv (fun x3 ↦ x3 - (x3 - x2) ^ 2 / (x3 - 2 * x2 + x1)) x3 = 1 / (1 - rr) ^ 2 := by
  subst err
  have hder : HasDerivAt (fun x3 ↦ x3 - (x3 - x2) ^ 2 / (x3 - 2 * x2 + x1)) _ x3 :=
    (hasDerivAt_id' _).fun_sub ((((hasDerivAt_id' _).sub_const x2).fun_pow 2).fun_div (((hasDerivAt_id' _).sub_const (2 * x2)).add_const x1) hne1)
  rw [hder.deriv]
  grind

end AitkenSTransformInThreePoint
